import Mathlib

/-!
# Dissociation equilibrium of hydrogen sulfide: H₂S ⇌ H₂ + ½ S₂

An ideal gas of H₂S, H₂ and S₂ is in the equilibrium H₂S ⇌ H₂ + ½ S₂ at total pressure P (in bar), with no condensed phase. The equilibrium constant K obeys K² = p(H₂)²·p(S₂)/p(H₂S)². The symbol x is the number of moles of H₂S dissociated per mole of feed, so the gas holds 1 + x/2 moles in all; y is the mole fraction of H₂.

For a feed of pure H₂S, x is the dissociated fraction, x = 2y/(2 − y), and the partial pressures are p(H₂S) = 2P(1 − x)/(2 + x), p(H₂) = 2Px/(2 + x) and p(S₂) = Px/(2 + x). For small x, x approaches x₀ = (2K²/P)^(1/3).

In the last theorem, one mole of feed already contains f moles of H₂, so that y = (f + x)/(1 + x/2).
-/

open Real

namespace DissociationEquilibriumOfHydrogenSulfideH

/-- With the partial pressures for a pure H₂S feed, the quotient p(H₂)²·p(S₂)/p(H₂S)², which is K², equals Px³/((1 − x)²(2 + x)). -/
theorem mass_action_quotient_from_dissociated_fraction (x P : ℝ) (hx : 0 < x) (hP : 0 < P) (hne : (2 * P * (1 - x) / (2 + x)) ^ 2 ≠ 0)
    (hne1 : (1 - x) ^ 2 * (2 + x) ≠ 0) :
    (2 * P * x / (2 + x)) ^ 2 * (P * x / (2 + x)) / (2 * P * (1 - x) / (2 + x)) ^ 2 = P * x ^ 3 / ((1 - x) ^ 2 * (2 + x)) := by
  field_simp

/-- The factor (1 − x)²(1 + x/2), by which the small-x form Px³/2 differs from the full expression for K², equals 1 − 3x/2 + x³/2. -/
theorem small_dissociation_correction_factor_expanded (x : ℝ) (hx : 0 < x) :
    (1 - x) ^ 2 * (1 + x / 2) = 1 - 3 * x / 2 + x ^ 3 / 2 := by
  ring

/-- Substituting x = 2y/(2 − y) into the expression Px³/((1 − x)²(2 + x)) for K² gives Py³/(2(1 − 3y/2)²), in terms of the hydrogen mole fraction y. -/
theorem mass_action_quotient_from_hydrogen_mole_fraction (y P : ℝ) (hy : 0 < y) (hP : 0 < P)
    (hne : (1 - 2 * y / (2 - y)) ^ 2 * (2 + 2 * y / (2 - y)) ≠ 0) (hne1 : 2 - y ≠ 0)
    (hne2 : 2 * (1 - 3 * y / 2) ^ 2 ≠ 0) :
    P * (2 * y / (2 - y)) ^ 3 / ((1 - 2 * y / (2 - y)) ^ 2 * (2 + 2 * y / (2 - y))) = P * y ^ 3 / (2 * (1 - 3 * y / 2) ^ 2) := by
  field_simp
  ring

/-- For a feed with f moles of H₂ per mole and the resulting hydrogen mole fraction y = (f + x)/(1 + x/2), the ratio (y − f)/(2 − f) equals the mole fraction of S₂, x/(2 + x). -/
theorem sulfur_mole_fraction_with_hydrogen_in_feed (x f : ℝ) (hx : 0 < x) (hf : 0 < f) (hne : 2 - f ≠ 0) :
    ((f + x) / (1 + x / 2) - f) / (2 - f) = x / (2 + x) := by
  field_simp
  ring

end DissociationEquilibriumOfHydrogenSulfideH
